import Mathlib

/-!
# Error propagation for the conductivities of a filament and its electrodes

A cylindrical filament of length L and radius a joins two thick electrodes and releases the power P uniformly. Its mid-point is ΔT warmer than the far interior of the electrodes. Heat flow is steady, the filament conductivity k and electrode conductivity kₑ are constant, and no heat leaves through the filament's side or is released in the electrodes. The interfaces have no thermal resistance, and each contact is treated as an isothermal disc on a half-space. Then y = x/k + 1/kₑ, with x = L/(πa) and y = 8aΔT/P.

Two cells that differ only in radius give the points (xa, ya) and (xb, yb). The line through them has slope ua = 1/k and intercept va = 1/kₑ. The values ya and yb have independent errors with the same relative standard error sg; xa and xb are taken as exact.
-/

open Real

namespace ErrorPropagationForTheConductivitiesOf

/-- The square of the relative standard error of the filament conductivity k, propagated to first order from ya and yb, is sg²(ya² + yb²)/(ya − yb)². -/
theorem filament_conductivity_relative_variance (xa xb ya yb sg ua : ℝ) (hxa : 0 < xa) (hxb : 0 < xb) (hya : 0 < ya) (hyb : 0 < yb)
    (hsg : 0 < sg) (hne : xa - xb ≠ 0) (hne1 : (ya - yb) / (xa - xb) ≠ 0)
    (hne2 : (ya - yb) ^ 2 ≠ 0) (eua : ua = (ya - yb) / (xa - xb)) :
    (ua * deriv (fun ya ↦ 1 / ((ya - yb) / (xa - xb))) ya * ya * sg) ^ 2 + (ua * deriv (fun yb ↦ 1 / ((ya - yb) / (xa - xb))) yb * yb * sg) ^ 2 = sg ^ 2 * (ya ^ 2 + yb ^ 2) / (ya - yb) ^ 2 := by
  subst eua
  have hder1 : HasDerivAt (fun ya ↦ 1 / ((ya - yb) / (xa - xb))) _ ya :=
    (hasDerivAt_const _ 1).fun_div (((hasDerivAt_id' _).sub_const yb).div_const (xa - xb)) hne1
  have hder2 : HasDerivAt (fun yb ↦ 1 / ((ya - yb) / (xa - xb))) _ yb :=
    (hasDerivAt_const _ 1).fun_div (((hasDerivAt_id' _).const_sub ya).div_const (xa - xb)) hne1
  rw [hder1.deriv, hder2.deriv]
  field_simp
  ring

/-- The square of the relative standard error of the electrode conductivity kₑ, propagated to first order from ya and yb, is sg²((xb·ya)² + (xa·yb)²)/(xa·yb − xb·ya)². -/
theorem electrode_conductivity_relative_variance (xa xb ya yb sg va : ℝ) (hxa : 0 < xa) (hxb : 0 < xb) (hya : 0 < ya) (hyb : 0 < yb)
    (hsg : 0 < sg) (hne : xa - xb ≠ 0) (hne1 : (xa * yb - xb * ya) / (xa - xb) ≠ 0)
    (hne2 : (xa * yb - xb * ya) ^ 2 ≠ 0) (eva : va = (xa * yb - xb * ya) / (xa - xb)) :
    (va * deriv (fun ya ↦ 1 / ((xa * yb - xb * ya) / (xa - xb))) ya * ya * sg) ^ 2 + (va * deriv (fun yb ↦ 1 / ((xa * yb - xb * ya) / (xa - xb))) yb * yb * sg) ^ 2 = sg ^ 2 * ((xb * ya) ^ 2 + (xa * yb) ^ 2) / (xa * yb - xb * ya) ^ 2 := by
  subst eva
  have hder1 : HasDerivAt (fun ya ↦ 1 / ((xa * yb - xb * ya) / (xa - xb))) _ ya :=
    (hasDerivAt_const _ 1).fun_div ((((hasDerivAt_id' _).const_mul xb).const_sub (xa * yb)).div_const (xa - xb)) hne1
  have hder2 : HasDerivAt (fun yb ↦ 1 / ((xa * yb - xb * ya) / (xa - xb))) _ yb :=
    (hasDerivAt_const _ 1).fun_div ((((hasDerivAt_id' _).const_mul xa).sub_const (xb * ya)).div_const (xa - xb)) hne1
  rw [hder1.deriv, hder2.deriv]
  field_simp
  ring

end ErrorPropagationForTheConductivitiesOf
